import Mathlib

/-!
# Newton's method on a resistor-fed diode: conductance ratio and step length

A source of voltage Es feeds a diode through a resistance Z. At forward voltage V the diode carries the current Qs·(exp(V/b) − 1), where Qs is the saturation current and b = n·k_B·T/q is the ideality factor times the thermal voltage. The diode voltage w solves the current balance Es = w + Z·Qs·(exp(w/b) − 1). The ratio of the resistor's conductance 1/Z to the diode's differential conductance at w is b/(Z·Qs·exp(w/b)); it is called rs in the first theorem and r in the second.

Undamped Newton iteration is applied to the current balance. For an iterate V, y = (V − w)/b is its height above the solution in units of b. The next iterate has height Nm = (y − 1 + exp(−y))/(1 + r·exp(−y)), taken here as a premise, so y − Nm is the downward step in units of b.
-/

open Real

namespace NewtonSMethodOnAResistor

/-- If the diode voltage w satisfies the current balance, the ratio rs of resistor conductance to differential diode conductance at w equals b/(Es − w + Z·Qs). -/
theorem conductance_ratio_from_current_balance (w b Qs Z Es rs : ℝ) (hw : 0 < w) (hb : 0 < b) (hQs : 0 < Qs) (hZ : 0 < Z)
    (hne : Es - w + Z * Qs ≠ 0) (eEs : Es = w + Z * Qs * (exp (w / b) - 1))
    (ers : rs = b / (Z * Qs * exp (w / b))) :
    rs = b / (Es - w + Z * Qs) := by
  subst ers eEs
  ring

/-- From a height y > 0 above the solution and with conductance ratio r > 0, the Newton step y − Nm, in units of b, equals 1 − (1 − r·(y − 1))/(exp(y) + r). -/
theorem newton_step_eq_one_minus_correction (y r Nm : ℝ) (hy : 0 < y) (hr : 0 < r)
    (eNm : Nm = (y - 1 + exp (-y)) / (1 + r * exp (-y))) :
    y - Nm = 1 - (1 - r * (y - 1)) / (exp y + r) := by
  subst eNm
  simp only [Real.exp_add, Real.exp_sub, Real.exp_neg]
  field_simp
  ring

end NewtonSMethodOnAResistor
